import Mathlib

/-!
# Hydrogen Content of a Three-Plane Wall During a Bake

Hydrogen dissolved in a flat wall is modelled by atoms on three equally spaced planes between two faces. An atom hops to each neighbouring plane at a rate k that depends on temperature, and from an outer plane it leaves through the adjacent face at the same rate. No atoms enter, and all planes start with equal content.

The variable x is the time integral of k since the start. The content of each outer plane is p1 and that of the middle plane is p2, both divided by the starting content of one plane. The numbers lam = 2 − √2 and mup = 2 + √2 are the decay rates, per unit x, of the two modes present. The solutions for p1 and p2 as functions of x are premises.
-/

open Real

namespace HydrogenContentOfAThreePlane

/-- The total content of the three planes, in units of the starting content of one plane, is a sum of two exponentials decaying at the rates lam and mup, with weights lam-squared and mup-squared crosswise: mup²/4 for the slow decay and lam²/4 for the fast one. -/
theorem total_content_eq_sum_of_two_decays (x lam mup p1 p2 : ℝ) (hx : 0 < x) (elam : lam = 2 - √2) (emup : mup = 2 + √2)
    (ep1 : p1 = (mup * exp ((-lam) * x) + lam * exp ((-mup) * x)) / 4)
    (ep2 : p2 = √2 * (mup * exp ((-lam) * x) - lam * exp ((-mup) * x)) / 4) :
    2 * p1 + p2 = (mup ^ 2 * exp ((-lam) * x) + lam ^ 2 * exp ((-mup) * x)) / 4 := by
  subst ep2 ep1 emup elam
  ring

/-- The derivative of the total content with respect to x is minus twice the content of one outer plane. -/
theorem deriv_total_content_eq_neg_two_mul_outer_content (x lam mup p1 : ℝ) (hx : 0 < x) (elam : lam = 2 - √2) (emup : mup = 2 + √2)
    (ep1 : p1 = (mup * exp ((-lam) * x) + lam * exp ((-mup) * x)) / 4) :
    deriv (fun x ↦ 2 * (((2 + √2) * exp ((-(2 - √2)) * x) + (2 - √2) * exp ((-(2 + √2)) * x)) / 4) + √2 * ((2 + √2) * exp ((-(2 - √2)) * x) - (2 - √2) * exp ((-(2 + √2)) * x)) / 4) x = (-2) * p1 := by
  subst ep1 emup elam
  have hder : HasDerivAt (fun x ↦ 2 * (((2 + √2) * exp ((-(2 - √2)) * x) + (2 - √2) * exp ((-(2 + √2)) * x)) / 4) + √2 * ((2 + √2) * exp ((-(2 - √2)) * x) - (2 - √2) * exp ((-(2 + √2)) * x)) / 4) _ x :=
    ((((((hasDerivAt_id' _).const_mul (-(2 - √2))).exp.const_mul (2 + √2)).fun_add (((hasDerivAt_id' _).const_mul (-(2 + √2))).exp.const_mul (2 - √2))).div_const 4).const_mul 2).fun_add ((((((hasDerivAt_id' _).const_mul (-(2 - √2))).exp.const_mul (2 + √2)).fun_sub (((hasDerivAt_id' _).const_mul (-(2 + √2))).exp.const_mul (2 - √2))).const_mul (√2)).div_const 4)
  rw [hder.deriv]
  grind

end HydrogenContentOfAThreePlane
